import Mathlib

/-!
# Stretching modes of an XH₂ group with a free or tethered central atom

Two identical bonds at angle A join hydrogens of mass m_H to an atom X of mass m_X. Small bond stretches r₁, r₂ have potential energy ½f(r₁² + r₂²) + f′r₁r₂; there is no bending force. Write q = m_H/m_X, p = f′/f (both taken positive) and u = cos A. Squared angular frequencies y are measured in units of ω₀² = f/m_H.

For free X, Newton's equations give the symmetric and antisymmetric stretch values ys = (1 + p)(1 + q(1 + u)) and ya = (1 − p)(1 + q(1 − u)). If an isotropic spring K ties X to a fixed frame, with k = K/(m_X ω₀²), the symmetric mode obeys y² − (ys + k)y + (1 + p)k = 0. Its discriminant, (ys + k)² − 4(1 + p)k, is the squared difference of the two roots. These formulas are taken as premises.
-/

open Real

namespace StretchingModesOfAnXhGroup

/-- For free X, the dimensionless squared frequencies of the antisymmetric and symmetric stretches differ by ya − ys = −2(uq + p(1 + q)). -/
theorem antisymmetric_minus_symmetric_squared_frequency (q p u ya ys : ℝ) (hq : 0 < q) (hp : 0 < p) (eya : ya = (1 - p) * (1 + q * (1 - u)))
    (eys : ys = (1 + p) * (1 + q * (1 + u))) :
    ya - ys = (-2) * (u * q + p * (1 + q)) := by
  subst eys eya
  ring

/-- For tethered X, the derivative of the symmetric-mode discriminant with respect to the dimensionless spring stiffness k is 2(k − (1 + p)(1 − q(1 + u))). -/
theorem symmetric_mode_discriminant_deriv_in_spring_stiffness (q k p u : ℝ) (hq : 0 < q) (hk : 0 < k) (hp : 0 < p) :
    deriv (fun k ↦ ((1 + p) * (1 + q * (1 + u)) + k) ^ 2 - 4 * (1 + p) * k) k = 2 * (k - (1 + p) * (1 - q * (1 + u))) := by
  have hder : HasDerivAt (fun k ↦ ((1 + p) * (1 + q * (1 + u)) + k) ^ 2 - 4 * (1 + p) * k) _ k :=
    (((hasDerivAt_id' _).const_add ((1 + p) * (1 + q * (1 + u)))).fun_pow 2).fun_sub ((hasDerivAt_id' _).const_mul (4 * (1 + p)))
  rw [hder.deriv]
  ring

/-- At k = (1 + p)(1 − q(1 + u)), the symmetric-mode discriminant equals 4(1 + p)²q(1 + u). -/
theorem symmetric_mode_discriminant_at_stationary_point (q p u : ℝ) (hq : 0 < q) (hp : 0 < p) :
    ((1 + p) * (1 + q * (1 + u)) + (1 + p) * (1 - q * (1 + u))) ^ 2 - 4 * (1 + p) * ((1 + p) * (1 - q * (1 + u))) = 4 * (1 + p) ^ 2 * q * (1 + u) := by
  ring

end StretchingModesOfAnXhGroup
